import Mathlib

/-!
# Ramsey visibility with a finite cavity reference: two algebraic steps

A two-level atom in the state (|g⟩ + exp(iφ)|e⟩)/√2 is measured together with an uncorrelated cavity field Σ cₙ|n⟩, where cₙ = √pₙ and pₙ is the probability of n photons. Measurements must commute with the charge Q = photon number + |e⟩⟨e|. The largest visibility (swing of an outcome's probability with φ) is V = Σ √(pₖpₖ₋₁).

For a coherent field of mean photon number n̄, V is the Poisson average over k of s = √(1 + x), where x = (k − n̄)/n̄; thus s² − 1 is x.

For any field amplitudes and any positive function f, bounded and with bounded reciprocal, the visibility is at most (1/2) Σ [pₖf(k) + pₖ₋₁/f(k)]. In the bracket for total charge k, ca is cₖ₋₁, cb is cₖ and ff is f(k), all taken positive.
-/

open Real

namespace RamseyVisibilityWithAFiniteCavity

/-- For s = √(1 + x) > 0, the cubic polynomial 1 + x/2 − x²/8 + x³/16 minus the remainder (s − 1)⁴(s² + 4s + 5)/16 equals s exactly. -/
theorem sqrt_eq_cubic_expansion_sub_remainder (s : ℝ) (hs : 0 < s) :
    1 + (s ^ 2 - 1) / 2 - (s ^ 2 - 1) ^ 2 / 8 + (s ^ 2 - 1) ^ 3 / 16 - (s - 1) ^ 4 * (s ^ 2 + 4 * s + 5) / 16 = s := by
  ring

/-- For positive cₖ₋₁, cₖ and f(k), the bracket cₖ²f(k) + cₖ₋₁²/f(k) of the visibility bound, minus 2cₖ₋₁cₖ, equals the square (cₖ√f(k) − cₖ₋₁/√f(k))². -/
theorem visibility_bound_bracket_excess_eq_square (ca cb ff : ℝ) (hca : 0 < ca) (hcb : 0 < cb) (hff : 0 < ff) :
    cb ^ 2 * ff + ca ^ 2 / ff - 2 * ca * cb = (cb * √ff - ca / √ff) ^ 2 := by
  field_simp
  rw [Real.sq_sqrt (by positivity)]
  ring

end RamseyVisibilityWithAFiniteCavity
